import Mathlib

/-!
# Mass-disorder scattering and the temperature exponent of an alloy's phonon conductivity

An alloy is modelled as an isotropic Debye solid with sound velocity v, volume per atom Vol and randomly placed masses of mean Mb; its density is ρ = Mb/Vol. To lowest order, a wave of angular frequency w and amplitude amp makes a site with mass deviation dM exert a force of amplitude F = dM·w²·amp. This force radiates the power w²F²/(8πρv³); the incident intensity is ρ·w²·amp²·v/2.

A binary alloy has masses M1 and M2, atomic fractions 1 − xc and xc, and mean mass Mmix.

With umklapp and mass-disorder scattering and classical heat capacities, the conductivity is taken from Klemens' law, k = k₀·arctan(u)/u. The defect-free conductivity k₀ is inversely proportional to the temperature tt. The parameter u, written ut, equals gg/√tt with gg a positive, temperature-independent constant; u² is the ratio of disorder to umklapp rate at the Debye cutoff.
-/

open Real

namespace MassDisorderScatteringAndTheTemperature

/-- The cross section of a mass deviation (radiated power divided by incident intensity), multiplied by v/Vol, equals the rate Vol·(dM/Mb)²·w⁴/(4πv³). -/
theorem mass_defect_scattering_rate_from_power_over_intensity (v w amp dM Mb Vol : ℝ) (hv : 0 < v) (hw : 0 < w) (hamp : 0 < amp) (hdM : 0 < dM)
    (hMb : 0 < Mb) (hVol : 0 < Vol) :
    w ^ 2 * (dM * w ^ 2 * amp) ^ 2 / (8 * π * (Mb / Vol) * v ^ 3) / (Mb / Vol * w ^ 2 * amp ^ 2 * v / 2) * v / Vol = Vol * (dM / Mb) ^ 2 * w ^ 4 / (4 * π * v ^ 3) := by
  field_simp
  ring

/-- In a binary alloy, the disorder parameter Γ, the mean of (1 − M/Mmix)² over the two masses M weighted by their atomic fractions, equals xc·(1 − xc)·((M2 − M1)/Mmix)². -/
theorem binary_alloy_disorder_parameter (M1 M2 xc Mmix : ℝ) (hM1 : 0 < M1) (hM2 : 0 < M2) (hxc : 0 < xc) (hne : Mmix ≠ 0)
    (eMmix : Mmix = (1 - xc) * M1 + xc * M2) :
    (1 - xc) * (1 - M1 / Mmix) ^ 2 + xc * (1 - M2 / Mmix) ^ 2 = xc * (1 - xc) * ((M2 - M1) / Mmix) ^ 2 := by
  subst eMmix
  field_simp
  ring

/-- For a conductivity k proportional to arctan(ut)/(ut·tt), with ut = gg/√tt, the local exponent −tt·d(ln k)/d(tt) at fixed gg equals ½·[1 + ut/((1 + ut²)·arctan ut)]. -/
theorem local_temperature_exponent_of_arctangent_law (tt gg ut : ℝ) (htt : 0 < tt) (hgg : 0 < gg) (eut : ut = gg / √tt) :
    (-tt) * deriv (fun tt ↦ log (arctan (gg / √tt) / (gg / √tt * tt))) tt = (1 + ut / ((1 + ut ^ 2) * arctan ut)) / 2 := by
  subst eut
  have hder : HasDerivAt (fun tt ↦ log (arctan (gg / √tt) / (gg / √tt * tt))) _ tt :=
    (((hasDerivAt_const _ gg).fun_div ((hasDerivAt_id' _).sqrt (by positivity)) (by positivity)).arctan.fun_div (((hasDerivAt_const _ gg).fun_div ((hasDerivAt_id' _).sqrt (by positivity)) (by positivity)).fun_mul (hasDerivAt_id' _)) (by positivity)).log (by positivity)
  rw [hder.deriv]
  field_simp
  rw [Real.sq_sqrt (by positivity)]
  ring

end MassDisorderScatteringAndTheTemperature
